import Mathlib

/-!
# Source function of a plasma transition and the wavelength curvature of the Planck radiance

A plasma radiates at wavelength λ (lam) between a lower and an upper state with populations per state fl and fu. Absorption and emission share one profile, so the emission coefficient is a·Cl·fu and the net absorption coefficient is a·(fl−fu), where Cl = 2hc²/λ⁵ and a contains the transition's strength and profile. Their ratio is the source function. The Planck radiance is B = Cl/(eˣ−1), with x = hc/(λkT) and k Boltzmann's constant. For the source function, T is the excitation temperature, defined by fl = fu·eˣ.

The curvature q = λ²(∂²B/∂λ²)/B sets the leading correction to the narrow-band integral of B. It is expressed through u = ∂(ln B)/∂(ln T) = x/(1−e⁻ˣ), using λ·∂(ln B)/∂λ = u−5. In the wavelength derivative of u, a instead denotes hc/(kT), so that x = a/lam.
-/

open Real

namespace SourceFunctionOfAPlasmaTransition

/-- For a transition with fl = fu·eˣ, the ratio of the emission coefficient to the net absorption coefficient is Cl/(eˣ−1), the Planck radiance at the excitation temperature, whatever the strength factor a > 0. -/
theorem source_function_eq_planck_at_excitation_temperature (x a fu Cl : ℝ) (hx : 0 < x) (ha : 0 < a) (hfu : 0 < fu) (hCl : 0 < Cl)
    (hne : a * (fu * exp x - fu) ≠ 0) (hne1 : exp x - 1 ≠ 0) :
    a * Cl * fu / (a * (fu * exp x - fu)) = Cl / (exp x - 1) := by
  field_simp

/-- With x = a/λ and a = hc/(kT) held fixed, the function u = x/(1−e⁻ˣ) satisfies λ·du/dλ = u² − (1+x)·u. -/
theorem wavelength_derivative_of_planck_temperature_exponent (a lam : ℝ) (ha : 0 < a) (hlam : 0 < lam) (hne : 1 - exp ((-a) / lam) ≠ 0) :
    lam * deriv (fun lam ↦ a / lam / (1 - exp ((-a) / lam))) lam = (a / lam / (1 - exp ((-a) / lam))) ^ 2 - (1 + a / lam) * (a / lam) / (1 - exp ((-a) / lam)) := by
  have hder : HasDerivAt (fun lam ↦ a / lam / (1 - exp ((-a) / lam))) _ lam :=
    ((hasDerivAt_const _ a).fun_div (hasDerivAt_id' _) (by positivity)).fun_div (((hasDerivAt_const _ (-a)).fun_div (hasDerivAt_id' _) (by positivity)).exp.const_sub 1) hne
  rw [hder.deriv]
  field_simp
  ring

/-- The expression (u−5)² − (u−5) + u² − u − x·u for the curvature q simplifies algebraically to 2u² − (12+x)·u + 30. -/
theorem planck_curvature_expression_simplifies (x u : ℝ) (hx : 0 < x) (hu : 0 < u) :
    (u - 5) ^ 2 - (u - 5) + u ^ 2 - u - x * u = 2 * u ^ 2 - (12 + x) * u + 30 := by
  ring

end SourceFunctionOfAPlasmaTransition
